import Mathlib

/-!
# Miscut sensitivity of the channelled tail dose in ion implantation

Ions of energy E enter a crystal channel uniformly, at small angles and fixed fluence. The tail dose counts ions per unit area stopping beyond a fixed distance along the channel. Their probability of getting there is assumed proportional to exp(−E⊥/E_d), with transverse energy E⊥ and constant E_d.

A parallel beam at angle ψ to the axis gives a dose proportional to exp(−ψ²/wz²), where wz = √(E_d/E). Gaussian divergence, with standard deviation sg per component, widens this to exp(−ψ²/ww²), where ww² = wz² + 2·sg².

The tilt th is the angle between mean beam direction and surface normal; without miscut it equals ψ. The miscut de is the signed angle between channel axis and normal in the tilt plane, so ψ² = (th + de)². An ion's angular deviation from the mean direction in that plane is y, and u = th/ww is the scaled tilt.
-/

open Real

namespace MiscutSensitivityOfTheChannelledTail

/-- For positive wz, sg and th, the sum of the divergence exponent y²/(2·sg²) and the parallel-beam exponent (th + y)²/wz² equals a multiple of a shifted square in y plus the term th²/(wz² + 2·sg²), which is independent of y. -/
theorem divergence_exponent_completed_square (wz sg th y : ℝ) (hwz : 0 < wz) (hsg : 0 < sg) (hth : 0 < th) :
    y ^ 2 / (2 * sg ^ 2) + (th + y) ^ 2 / wz ^ 2 = (wz ^ 2 + 2 * sg ^ 2) / (2 * sg ^ 2 * wz ^ 2) * (y + 2 * sg ^ 2 * th / (wz ^ 2 + 2 * sg ^ 2)) ^ 2 + th ^ 2 / (wz ^ 2 + 2 * sg ^ 2) := by
  field_simp
  ring

/-- At positive scaled tilt u, the tail dose relative to its aligned value, exp(−u²), has derivative −2u·exp(−u²) with respect to u. -/
theorem gaussian_dose_slope_in_scaled_tilt (u : ℝ) (hu : 0 < u) :
    deriv (fun u ↦ exp (-u ^ 2)) u = (-2) * u * exp (-u ^ 2) := by
  have hder : HasDerivAt (fun u ↦ exp (-u ^ 2)) _ u :=
    ((hasDerivAt_id' _).fun_pow 2).fun_neg.exp
  rw [hder.deriv]
  ring

/-- For positive tilt th and width ww, the ratio of the Gaussian tail dose with miscut de to the dose without miscut has derivative −2·th/ww² with respect to de at de = 0. -/
theorem dose_ratio_slope_at_zero_miscut (ww th : ℝ) (hww : 0 < ww) (hth : 0 < th) :
    deriv (fun de ↦ exp ((-(th + de) ^ 2) / ww ^ 2) / exp ((-th ^ 2) / ww ^ 2)) 0 = (-2) * th * exp 0 / ww ^ 2 := by
  have hder : HasDerivAt (fun de ↦ exp ((-(th + de) ^ 2) / ww ^ 2) / exp ((-th ^ 2) / ww ^ 2)) _ 0 :=
    ((((hasDerivAt_id' _).const_add th).fun_pow 2).fun_neg.div_const (ww ^ 2)).exp.div_const (exp ((-th ^ 2) / ww ^ 2))
  rw [hder.deriv]
  norm_num

end MiscutSensitivityOfTheChannelledTail
